import Mathlib

/-!
# Surface diffusion on a rippled solid cylinder

A long, stress-free solid cylinder of radius R0 carries a slight axisymmetric ripple of wavenumber q along its axis. Its atoms move by surface diffusion alone, and the surface energy per area γ is constant and isotropic. The length of a cylinder section is z, and y = q·R0 is the dimensionless wavenumber. The kinetic coefficient is Bs = D·γ·Ω²·N/(k·T), with surface diffusivity D, atomic volume Ω, diffusing atoms per area N, Boltzmann's constant k and temperature T. The growth rate sig is the time derivative of the ripple amplitude divided by the amplitude; its scaled form is sig·R0⁴/Bs = y²·(1 − y²).
-/

open Real

namespace SurfaceDiffusionOnARippledSolid

/-- For a cylinder of fixed length, the derivative of the lateral area with respect to the radius, divided by that of the volume, is 1/R0. -/
theorem lateral_area_deriv_div_volume_deriv (R0 z : ℝ) (hR0 : 0 < R0) (hz : 0 < z) (hne : deriv (fun R0 ↦ π * R0 ^ 2 * z) R0 ≠ 0) :
    deriv (fun R0 ↦ 2 * π * R0 * z) R0 / deriv (fun R0 ↦ π * R0 ^ 2 * z) R0 = 1 / R0 := by
  have hder1 : HasDerivAt (fun R0 ↦ 2 * π * R0 * z) _ R0 :=
    ((hasDerivAt_id' _).const_mul (2 * π)).mul_const z
  have hder2 : HasDerivAt (fun R0 ↦ π * R0 ^ 2 * z) _ R0 :=
    (((hasDerivAt_id' _).fun_pow 2).const_mul π).mul_const z
  rw [hder1.deriv, hder2.deriv]
  field_simp
  ring

/-- The scaled growth rate of the ripple equals 1/4 minus the square of y² − 1/2. -/
theorem scaled_growth_rate_eq_quarter_sub_sq (y : ℝ) (hy : 0 < y) :
    y ^ 2 * (1 - y ^ 2) = 1 / 4 - (y ^ 2 - 1 / 2) ^ 2 := by
  ring

/-- With the growth rate sig = Bs·q²/R0²·(1 − q²·R0²), the power dissipated by surface diffusion equals the rate at which surface energy is released. Both are taken per length of the cylinder and divided by γ and the squared ripple amplitude. -/
theorem dissipation_eq_surface_energy_release (R0 q Bs sig : ℝ) (hR0 : 0 < R0) (hq : 0 < q) (hBs : 0 < Bs)
    (esig : sig = Bs * q ^ 2 / R0 ^ 2 * (1 - q ^ 2 * R0 ^ 2)) :
    π * R0 * sig ^ 2 / (Bs * q ^ 2) = π / R0 * (1 - q ^ 2 * R0 ^ 2) * sig := by
  subst esig
  field_simp

end SurfaceDiffusionOnARippledSolid
